import Mathlib

/-!
# Charge emission from an interface trap after a gate sweep

In a MOSFET, a trap at the semiconductor interface holds zero or one electron. After a gate sweep ends, the trap emits carriers but captures no free ones. Its electron emission rate en empties a filled trap, and its hole emission rate ep fills an empty one by lifting an electron from the valence band. Both rates are positive and constant in time. The time since the sweep end is t, the mean electron occupation of the trap at that time is f, and its value at t = 0 is f0. The occupation is described by f = ep/(en + ep) + (f0 − ep/(en + ep))·exp(−(en + ep)·t).
-/

open Real

namespace ChargeEmissionFromAnInterfaceTrap

/-- For an initial occupation f0 > 0, the exponential formula for the trap occupation satisfies the rate equation df/dt = −en·f + ep·(1 − f) at any time t > 0. -/
theorem trap_occupation_satisfies_rate_equation (en ep t f0 f : ℝ) (hen : 0 < en) (hep : 0 < ep) (ht : 0 < t) (hf0 : 0 < f0)
    (ef : f = ep / (en + ep) + (f0 - ep / (en + ep)) * exp ((-(en + ep)) * t)) :
    deriv (fun t ↦ ep / (en + ep) + (f0 - ep / (en + ep)) * exp ((-(en + ep)) * t)) t = (-en) * f + ep * (1 - f) := by
  subst ef
  have hder : HasDerivAt (fun t ↦ ep / (en + ep) + (f0 - ep / (en + ep)) * exp ((-(en + ep)) * t)) _ t :=
    (((hasDerivAt_id' _).const_mul (-(en + ep))).exp.const_mul (f0 - ep / (en + ep))).const_add (ep / (en + ep))
  rw [hder.deriv]
  field_simp
  ring

/-- For f0 > 0, the exponential formula for the trap occupation gives the value f0 at t = 0. -/
theorem trap_occupation_at_time_zero (en ep f0 : ℝ) (hen : 0 < en) (hep : 0 < ep) (hf0 : 0 < f0) :
    ep / (en + ep) + (f0 - ep / (en + ep)) * exp ((-(en + ep)) * 0) = f0 := by
  norm_num

/-- The occupation formula for an initially filled trap minus that for an initially empty trap equals exp(−(en + ep)·t) at any time t > 0. -/
theorem occupation_difference_of_filled_and_empty_start (en ep t : ℝ) (hen : 0 < en) (hep : 0 < ep) (ht : 0 < t) :
    ep / (en + ep) + (1 - ep / (en + ep)) * exp ((-(en + ep)) * t) - (ep / (en + ep) + (0 - ep / (en + ep)) * exp ((-(en + ep)) * t)) = exp ((-(en + ep)) * t) := by
  ring

end ChargeEmissionFromAnInterfaceTrap
